import Mathlib

/-!
# Surface field of a metal–semiconductor junction with the free-carrier tail

A planar metal contact depletes a semi-infinite n-type semiconductor in equilibrium. Donors are uniform and fully ionized, electrons obey Boltzmann statistics, holes are neglected, and the bulk is neutral and field-free.

Here q is the elementary charge, Ndon the donor density, kth the thermal energy kT, ep the constant permittivity, psb the surface band bending (bulk potential minus surface potential), x the depth, and Wa the layer width in the abrupt depletion model, which has no electrons within the layer. All parameters are positive.

The thermal voltage is V_T = kth/q, the squared Debye length is L_D² = ep·kth/(q²·Ndon), and u_s = q·psb/kth. The first integral of the Poisson–Boltzmann equation, taken as given, yields the squared surface field (V_T²/L_D²)·2(u_s − 1 + exp(−u_s)). The surface electron density is n_s = Ndon·exp(−u_s). The abrupt model has the band bending q·Ndon·(Wa − x)²/(2·ep) within its layer.
-/

open Real

namespace SurfaceFieldOfAMetalSemiconductor

/-- The Poisson–Boltzmann expression (V_T²/L_D²)·2(u_s − 1 + exp(−u_s)) for the squared surface field equals (2·q·Ndon/ep)·[psb − V_T·(1 − exp(−u_s))]. -/
theorem squared_surface_field_in_physical_units (q Ndon kth ep psb : ℝ) (hq : 0 < q) (hNdon : 0 < Ndon) (hkth : 0 < kth) (hep : 0 < ep)
    (hpsb : 0 < psb) :
    (kth / q) ^ 2 / (ep * kth / (q ^ 2 * Ndon)) * 2 * (q * psb / kth - 1 + exp ((-q) * psb / kth)) = 2 * q * Ndon / ep * (psb - kth / q * (1 - exp ((-q) * psb / kth))) := by
  field_simp
  ring

/-- For the parabolic band bending of the abrupt depletion model, the squared slope at x = 0, which is the squared surface field, equals 2·q·Ndon/ep times the surface band bending q·Ndon·Wa²/(2·ep). -/
theorem abrupt_depletion_squared_surface_field (q Ndon ep Wa : ℝ) (hq : 0 < q) (hNdon : 0 < Ndon) (hep : 0 < ep) (hWa : 0 < Wa) :
    (deriv (fun x ↦ q * Ndon * (Wa - x) ^ 2 / (2 * ep)) 0) ^ 2 = 2 * q * Ndon / ep * (q * Ndon * Wa ^ 2 / (2 * ep)) := by
  have hder : HasDerivAt (fun x ↦ q * Ndon * (Wa - x) ^ 2 / (2 * ep)) _ 0 :=
    ((((hasDerivAt_id' _).const_sub Wa).fun_pow 2).const_mul (q * Ndon)).div_const (2 * ep)
  rw [hder.deriv]
  ring

/-- The Poisson–Boltzmann expression for the squared surface field exceeds the depletion expression with the band bending reduced by the thermal voltage, (2·q·Ndon/ep)·(psb − V_T), by exactly 2·kth·n_s/ep. -/
theorem squared_surface_field_minus_shifted_depletion_formula (q Ndon kth ep psb : ℝ) (hq : 0 < q) (hNdon : 0 < Ndon) (hkth : 0 < kth) (hep : 0 < ep)
    (hpsb : 0 < psb) :
    2 * q * Ndon / ep * (psb - kth / q * (1 - exp ((-q) * psb / kth))) - 2 * q * Ndon / ep * (psb - kth / q) = 2 * kth * Ndon * exp ((-q) * psb / kth) / ep := by
  field_simp
  ring

end SurfaceFieldOfAMetalSemiconductor
